import Mathlib

/-!
# Algebraic steps in the blackbody shift of an atomic level

An atom rests in isotropic blackbody radiation at temperature T. The shift of its level a is treated in second-order electric dipole perturbation theory, with lines of zero width. Here w is the angular frequency of a radiation mode, and wn = (Eₙ − Eₐ)/ħ is that of the transition to level n. Virtual absorption and emission carry the denominators wn − w and wn + w. A line of oscillator strength f contributes (e²/m)·f/(wn² − w²) to the polarizability, while a free electron has −e²/(m·w²); e is the elementary charge and m the electron mass.

With Boltzmann's constant k, put x = ħ·w/kT and y = ħ·wn/kT. A line's contribution to the thermal shift is proportional to the principal value integral of x³/((x² − y²)(eˣ − 1)) over x > 0. The theorems assume an upward transition (wn, y > 0) and a mode off resonance.
-/

open Real

namespace AlgebraicStepsInTheBlackbodyShift

/-- For positive frequencies w and wn off resonance, the virtual absorption factor 1/(wn − w) and the virtual emission factor 1/(wn + w) add up to 2·wn/(wn² − w²). -/
theorem absorption_and_emission_denominators_combine (w wn : ℝ) (hw : 0 < w) (hwn : 0 < wn) (hne : wn - w ≠ 0) (hne1 : wn ^ 2 - w ^ 2 ≠ 0) :
    1 / (wn - w) + 1 / (wn + w) = 2 * wn / (wn ^ 2 - w ^ 2) := by
  field_simp
  ring

/-- For positive x and y off resonance, the factor x³/(x² − y²) in the thermal shift integrand is the sum of x, which does not depend on the transition energy, and y²·x/(x² − y²). -/
theorem thermal_shift_integrand_factor_splits (x y : ℝ) (hx : 0 < x) (hy : 0 < y) (hne : x ^ 2 - y ^ 2 ≠ 0) :
    x ^ 3 / (x ^ 2 - y ^ 2) = x + y ^ 2 * x / (x ^ 2 - y ^ 2) := by
  field_simp
  ring

/-- For positive x and y off resonance, −x²/(y² − x²), the ratio of the polarizability of a line of unit strength to that of a free electron, equals 1 + y²/(x² − y²). -/
theorem line_to_free_electron_polarizability_ratio_splits (x y : ℝ) (hx : 0 < x) (hy : 0 < y) (hne : y ^ 2 - x ^ 2 ≠ 0) (hne1 : x ^ 2 - y ^ 2 ≠ 0) :
    (-x ^ 2) / (y ^ 2 - x ^ 2) = 1 + y ^ 2 / (x ^ 2 - y ^ 2) := by
  field_simp
  ring

end AlgebraicStepsInTheBlackbodyShift
